import Mathlib

/-!
# Spin–orbit coupling in the ⁵D term of d⁶: a 6j zero and the coupling strengths to triplets

Angular momenta are in units of ħ. Jq, Lq, Sq are the quantum numbers J, L, S. For |L−S| < J < L+S, Racah's sum for the 6j symbol {J L S; 1 S L} has two terms, which cancel exactly when (J+S−L)(J+L−S) = (J+L+S+2)(L+S−J).

In d⁶, the spin–orbit interaction is −ζU, with coupling constant ζ and U = Σᵢ lᵢ·sᵢ over the four holes. For level J of the ⁵D term, x = J(J+1), and Xx = (x−12)/2 is the eigenvalue of L·S. Wx is the variance ⟨U²⟩−⟨U⟩² in this level, where ⟨U⟩ = Xx/4. The strengths wP, wD, wF are the squared matrix elements of U from this level, summed over the ³P, ³D, ³F terms respectively. The expressions for Wx, the strengths, and the one-particle and pair parts of ⟨U²⟩ are taken as given.
-/

open Real

namespace SpinOrbitCouplingInTheD

/-- The one-particle part 6 − Xx/8 and the pair part (2Xx² + Xx − 42)/12 of ⟨U²⟩, less the squared mean Xx²/16, add up to Wx = 5/2 − Xx/24 + 5Xx²/48. -/
theorem one_particle_plus_pair_minus_squared_mean_eq_variance (x Xx Wx : ℝ) (eXx : Xx = (x - 12) / 2) (eWx : Wx = 5 / 2 - Xx / 24 + 5 * Xx ^ 2 / 48) :
    6 - Xx / 8 + (2 * Xx ^ 2 + Xx - 42) / 12 - Xx ^ 2 / 16 = Wx := by
  subst eWx eXx
  ring

/-- For every x, the triplet strengths wP = 13(20−x)(12−x)/480, wD = 7x(20−x)/576 and wF = x(x−2)/90 add up to Wx = 5/2 − Xx/24 + 5Xx²/48, where Xx = (x−12)/2. -/
theorem triplet_strengths_sum_to_variance (x Xx Wx wD wF wP : ℝ) (eXx : Xx = (x - 12) / 2)
    (eWx : Wx = 5 / 2 - Xx / 24 + 5 * Xx ^ 2 / 48) (ewD : wD = 7 * x * (20 - x) / 576)
    (ewF : wF = x * (x - 2) / 90) (ewP : wP = 13 * (20 - x) * (12 - x) / 480) :
    wP + wD + wF = Wx := by
  subst ewP ewF ewD eWx eXx
  ring

end SpinOrbitCouplingInTheD
